import Mathlib

/-!
# Density-matrix polynomials for exchange in an oscillator model of acetylene

Acetylene's ground-state density matrix γ₀ is modelled by five oscillator orbitals (000), (001), (002), (100), (010), with oscillator length b across and c along the molecular axis z. The exchange term of the frozen oscillator-strength sum is an integral over γ₀². For two points in scaled coordinates (ξ,η,ζ) = (x/b,y/b,z/c), (X,Y,Z) is their midpoint, w = ζ−ζ′, and q is their transverse distance. γ₀ is a Gaussian times Π = 1 + 2(ξξ′+ηη′+ζζ′) + (2ζ²−1)(2ζ′²−1)/2. T stands for 2(X²+Y²), so ξξ′+ηη′ = T/2−q²/4; q and T are assumed positive. Prest is the part of Π independent of T. Mf is the average of Π² over midpoints, each coordinate having a centred Gaussian weight of variance 1/4; its form, squared mean plus variance, is a premise. Lw is the mean of Π at q = 0.
-/

open Real

namespace DensityMatrixPolynomialsForExchangeIn

/-- With ζ = Z + w/2 and ζ′ = Z − w/2, the polynomial factor Π of the density matrix equals T + Prest, where Prest = 3/2 + 2Z⁴ − Z²w² − q²/2 − w² + w⁴/8. -/
theorem density_matrix_polynomial_in_midpoint_and_difference_coordinates (Z w q T Prest : ℝ) (hq : 0 < q) (hT : 0 < T)
    (ePrest : Prest = 3 / 2 + 2 * Z ^ 4 - Z ^ 2 * w ^ 2 - q ^ 2 / 2 - w ^ 2 + w ^ 4 / 8) :
    1 + 2 * (T / 2 - q ^ 2 / 4 + (Z + w / 2) * (Z - w / 2)) + (2 * (Z + w / 2) ^ 2 - 1) * (2 * (Z - w / 2) ^ 2 - 1) / 2 = T + Prest := by
  subst ePrest
  ring

/-- The given expression Mf for the midpoint average of Π² expands to q⁴/4 − q²·Lw plus an even polynomial of degree eight in the scaled axial difference w alone, where Lw = 23/8 − 5w²/4 + w⁴/8. -/
theorem mean_square_polynomial_expanded_in_transverse_distance (w q Lw Mf : ℝ) (hq : 0 < q) (eLw : Lw = 23 / 8 - 5 * w ^ 2 / 4 + w ^ 4 / 8)
    (eMf : Mf = (23 / 8 - q ^ 2 / 2 - 5 * w ^ 2 / 4 + w ^ 4 / 8) ^ 2 + 5 / 2 - 3 * w ^ 2 / 4 + w ^ 4 / 8) :
    Mf = q ^ 4 / 4 - q ^ 2 * Lw + 689 / 64 - 127 * w ^ 2 / 16 + 77 * w ^ 4 / 32 - 5 * w ^ 6 / 16 + w ^ 8 / 64 := by
  subst eMf eLw
  ring

end DensityMatrixPolynomialsForExchangeIn
